import Mathlib

/-!
# Removal selectivity of a tantalum nitride barrier against carbon-doped oxide in polishing

A tantalum nitride barrier and a carbon-doped oxide are polished side by side at the same pressure and speed, with temperature and slurry composition constant. The barrier surface is first converted chemically, and only converted surface is abraded. All removal rates are thicknesses per unit time.

x is the pressure times the relative speed of pad and wafer. Bare barrier surface is converted at the rate kc, independent of x; converted surface is abraded at the rate km·x, which exposes bare surface. The oxide is removed at the rate kd·x. h0 is the barrier thickness consumed in forming the converted layer. th is the converted fraction of the barrier surface at time t, th0 its initial value and ths its steady value. Rbar is the steady barrier removal rate, Sel the selectivity (steady barrier rate over oxide rate), and s a required selectivity.
-/

open Real

namespace RemovalSelectivityOfATantalumNitride

/-- The converted fraction th, relaxing exponentially from th0 towards ths, satisfies the rate equation h0·dth/dt = kc·(1 − th) − km·x·th. -/
theorem converted_fraction_satisfies_rate_equation (kc km x h0 t th0 ths th : ℝ) (hkc : 0 < kc) (hkm : 0 < km) (hx : 0 < x) (hh0 : 0 < h0)
    (ht : 0 < t) (hth0 : 0 < th0) (eths : ths = kc / (kc + km * x))
    (eth : th = ths + (th0 - ths) * exp ((-(kc + km * x)) * t / h0)) :
    h0 * deriv (fun t ↦ kc / (kc + km * x) + (th0 - kc / (kc + km * x)) * exp ((-(kc + km * x)) * t / h0)) t = kc * (1 - th) - km * x * th := by
  subst eth eths
  have hder : HasDerivAt (fun t ↦ kc / (kc + km * x) + (th0 - kc / (kc + km * x)) * exp ((-(kc + km * x)) * t / h0)) _ t :=
    ((((hasDerivAt_id' _).const_mul (-(kc + km * x))).div_const h0).exp.const_mul (th0 - kc / (kc + km * x))).const_add (kc / (kc + km * x))
  rw [hder.deriv]
  field_simp
  ring

/-- At time zero, the exponential expression for the converted fraction equals th0. -/
theorem converted_fraction_at_time_zero (kc km x h0 th0 : ℝ) (hkc : 0 < kc) (hkm : 0 < km) (hx : 0 < x) (hh0 : 0 < h0)
    (hth0 : 0 < th0) :
    kc / (kc + km * x) + (th0 - kc / (kc + km * x)) * exp ((-(kc + km * x)) * 0 / h0) = th0 := by
  norm_num

/-- The abrasion rate km·x of converted surface, multiplied by the steady converted fraction ths, equals the barrier removal rate Rbar = kc·km·x/(kc + km·x). -/
theorem barrier_rate_eq_abrasion_rate_times_steady_fraction (kc km x Rbar ths : ℝ) (hkc : 0 < kc) (hkm : 0 < km) (hx : 0 < x)
    (eRbar : Rbar = kc * km * x / (kc + km * x)) (eths : ths = kc / (kc + km * x)) :
    km * x * ths = Rbar := by
  subst eths eRbar
  ring

/-- The reciprocal of the steady barrier removal rate is the sum of the reciprocals of the conversion rate kc and the abrasion rate km·x. -/
theorem reciprocal_barrier_rate_eq_sum_of_reciprocals (kc km x Rbar : ℝ) (hkc : 0 < kc) (hkm : 0 < km) (hx : 0 < x)
    (eRbar : Rbar = kc * km * x / (kc + km * x)) :
    1 / Rbar = 1 / kc + 1 / (km * x) := by
  subst eRbar
  field_simp
  ring

/-- The steady barrier removal rate divided by the oxide removal rate kd·x equals (km/kd)/(1 + km·x/kc). -/
theorem selectivity_eq_barrier_rate_div_oxide_rate (kc km kd x Rbar Sel : ℝ) (hkc : 0 < kc) (hkm : 0 < km) (hkd : 0 < kd) (hx : 0 < x)
    (eRbar : Rbar = kc * km * x / (kc + km * x)) (eSel : Sel = km / kd / (1 + km * x / kc)) :
    Rbar / (kd * x) = Sel := by
  subst eSel eRbar
  field_simp

/-- The derivative of the selectivity with respect to x, the product of pressure and speed, is −(km²/(kc·kd))/(1 + km·x/kc)². -/
theorem deriv_selectivity_wrt_pressure_speed_product (kc km kd x : ℝ) (hkc : 0 < kc) (hkm : 0 < km) (hkd : 0 < kd) (hx : 0 < x) :
    deriv (fun x ↦ km / kd / (1 + km * x / kc)) x = (-(km ^ 2 / (kc * kd))) / (1 + km * x / kc) ^ 2 := by
  have hder : HasDerivAt (fun x ↦ km / kd / (1 + km * x / kc)) _ x :=
    (hasDerivAt_const _ (km / kd)).fun_div ((((hasDerivAt_id' _).const_mul km).div_const kc).const_add 1) (by positivity)
  rw [hder.deriv]
  ring

/-- x times the derivative of the logarithm of the selectivity with respect to x equals −Rbar/kc, minus the ratio of the steady barrier removal rate to the conversion rate of bare surface. -/
theorem logarithmic_slope_of_selectivity (kc km kd x Rbar : ℝ) (hkc : 0 < kc) (hkm : 0 < km) (hkd : 0 < kd) (hx : 0 < x)
    (eRbar : Rbar = kc * km * x / (kc + km * x)) :
    x * deriv (fun x ↦ log (km / kd / (1 + km * x / kc))) x = (-Rbar) / kc := by
  subst eRbar
  have hder : HasDerivAt (fun x ↦ log (km / kd / (1 + km * x / kc))) _ x :=
    ((hasDerivAt_const _ (km / kd)).fun_div ((((hasDerivAt_id' _).const_mul km).div_const kc).const_add 1) (by positivity)).log (by positivity)
  rw [hder.deriv]
  field_simp
  ring

/-- The selectivity equals km/kd times (1 − Rbar/kc), where Rbar is the steady barrier removal rate. -/
theorem selectivity_linear_in_barrier_rate (kc km kd x Rbar Sel : ℝ) (hkc : 0 < kc) (hkm : 0 < km) (hkd : 0 < kd) (hx : 0 < x)
    (eRbar : Rbar = kc * km * x / (kc + km * x)) (eSel : Sel = km / kd / (1 + km * x / kc)) :
    Sel = km / kd * (1 - Rbar / kc) := by
  subst eSel eRbar
  field_simp
  ring

/-- The selectivity formula takes the value s when the product of pressure and speed is set to kc·(1/(s·kd) − 1/km). -/
theorem selectivity_eq_required_value (kc km kd s : ℝ) (hkc : 0 < kc) (hkm : 0 < km) (hkd : 0 < kd) (hs : 0 < s)
    (hne : 1 + km * (kc * (1 / (s * kd) - 1 / km)) / kc ≠ 0) :
    km / kd / (1 + km * (kc * (1 / (s * kd) - 1 / km)) / kc) = s := by
  grind

/-- The selectivity formula takes the value 1 when the product of pressure and speed is set to kc·(1/kd − 1/km). -/
theorem selectivity_eq_one_at_crossing (kc km kd : ℝ) (hkc : 0 < kc) (hkm : 0 < km) (hkd : 0 < kd)
    (hne : 1 + km * (kc * (1 / kd - 1 / km)) / kc ≠ 0) :
    km / kd / (1 + km * (kc * (1 / kd - 1 / km)) / kc) = 1 := by
  grind

/-- The derivative with respect to x of the steady barrier removal rate minus the oxide removal rate is km/(1 + km·x/kc)² − kd. -/
theorem deriv_excess_barrier_removal_rate (kc km kd x : ℝ) (hkc : 0 < kc) (hkm : 0 < km) (hkd : 0 < kd) (hx : 0 < x) :
    deriv (fun x ↦ kc * km * x / (kc + km * x) - kd * x) x = km / (1 + km * x / kc) ^ 2 - kd := by
  have hder : HasDerivAt (fun x ↦ kc * km * x / (kc + km * x) - kd * x) _ x :=
    (((hasDerivAt_id' _).const_mul (kc * km)).fun_div (((hasDerivAt_id' _).const_mul km).const_add kc) (by positivity)).fun_sub ((hasDerivAt_id' _).const_mul kd)
  rw [hder.deriv]
  field_simp
  ring

end RemovalSelectivityOfATantalumNitride
